import Mathlib

/-!
# Wall potential and profile slope of a driven antiferromagnetic domain wall

A domain wall moves rigidly at velocity v along x in an easy-axis antiferromagnet, driven by a staggered field B_N along that axis. Both sublattices obey the Landau–Lifshitz–Gilbert equation, and exchange dominates. In the theorems, ths is the angle θ between the Néel vector and the easy axis, and bs is the reduced drive b = B_N/B_A, where B_A is the anisotropy field. The dimensionless potential of anisotropy and drive is U(θ) = ½ sin²θ − b cos θ.

Let p = dθ/dχ be the slope of the wall profile, where χ = (x − vt)/Δ, t is time and Δ is the contracted wall width. For a monotonic wall, p as a function of θ obeys dp/dθ = (dU/dθ)/p − κ, where κ is a dimensionless friction coefficient proportional to the damping and to v/Δ. Derivatives in the theorems are with respect to θ at fixed b.
-/

open Real

namespace WallPotentialAndProfileSlopeOf

/-- For b > 0 and θ > 0, the potential U(θ) = ½ sin²θ − b cos θ has the derivative dU/dθ = sin θ (cos θ + b). -/
theorem wall_potential_derivative (bs ths : ℝ) (hbs : 0 < bs) (hths : 0 < ths) :
    deriv (fun ths ↦ (sin ths) ^ 2 / 2 - bs * cos ths) ths = sin ths * (cos ths + bs) := by
  have hder : HasDerivAt (fun ths ↦ (sin ths) ^ 2 / 2 - bs * cos ths) _ ths :=
    (((hasDerivAt_id' _).sin.fun_pow 2).div_const 2).fun_sub ((hasDerivAt_id' _).cos.const_mul bs)
  rw [hder.deriv]
  ring

/-- For b > 0 and θ > 0 with sin θ ≠ 0, the slope p = sin θ satisfies dp/dθ = (dU/dθ)/p − b, which is the wall equation with κ = b. -/
theorem sine_slope_solves_wall_equation (bs ths : ℝ) (hbs : 0 < bs) (hths : 0 < ths) (hne : sin ths ≠ 0) :
    deriv (fun ths ↦ sin ths) ths = deriv (fun ths ↦ (sin ths) ^ 2 / 2 - bs * cos ths) ths / sin ths - bs := by
  have hder1 : HasDerivAt (fun ths ↦ sin ths) _ ths :=
    (hasDerivAt_id' _).sin
  have hder2 : HasDerivAt (fun ths ↦ (sin ths) ^ 2 / 2 - bs * cos ths) _ ths :=
    (((hasDerivAt_id' _).sin.fun_pow 2).div_const 2).fun_sub ((hasDerivAt_id' _).cos.const_mul bs)
  rw [hder1.deriv, hder2.deriv]
  field_simp
  ring

end WallPotentialAndProfileSlopeOf
